import Mathlib

/-!
# Image log-slope at the edge of a contact hole

A thin mask with a square array of square openings in opaque surroundings is lit coherently at normal incidence to print contact holes. In a scalar imaging model, the pupil passes only the zero order and the four first orders along the axes. The target edge lies a quarter pitch from the hole centre. There the image log-slope, the absolute value of the derivative of ln(intensity) with respect to position across the edge, is 2k(1 + r·cc)/(1 + r² + 2r·cc).

Here k is 2π divided by the pitch, r is the zero-order amplitude divided by twice the amplitude of one first order, and cc is the cosine of the phase between zero and first orders caused by defocus. The symbol u is π times the opening width divided by the pitch, and r = u/(2 sin u).
-/

open Real

namespace ImageLogSlopeAtTheEdge

/-- The derivative of u/sin u, which is twice the amplitude ratio r, with respect to the scaled opening width u is (sin u − u cos u)/sin² u. -/
theorem deriv_twice_amplitude_ratio_wrt_opening (u : ℝ) (hu : 0 < u) (hne : sin u ≠ 0) (hne1 : (sin u) ^ 2 ≠ 0) :
    deriv (fun u ↦ u / sin u) u = (sin u - u * cos u) / (sin u) ^ 2 := by
  have hder : HasDerivAt (fun u ↦ u / sin u) _ u :=
    (hasDerivAt_id' _).fun_div (hasDerivAt_id' _).sin hne
  rw [hder.deriv]
  ring

/-- The expression sin u − u cos u, the numerator in the derivative of u/sin u, has the derivative u sin u with respect to the scaled opening width u. -/
theorem deriv_numerator_of_amplitude_ratio_slope (u : ℝ) (hu : 0 < u) :
    deriv (fun u ↦ sin u - u * cos u) u = u * sin u := by
  have hder : HasDerivAt (fun u ↦ sin u - u * cos u) _ u :=
    (hasDerivAt_id' _).sin.fun_sub ((hasDerivAt_id' _).fun_mul (hasDerivAt_id' _).cos)
  rw [hder.deriv]
  ring

/-- At fixed pitch and amplitude ratio r, the derivative of the edge log-slope with respect to the cosine cc of the defocus phase is 2kr(r² − 1)/(1 + r² + 2r·cc)², for positive cc. -/
theorem deriv_log_slope_wrt_cos_defocus_phase (k cc r : ℝ) (hk : 0 < k) (hcc : 0 < cc) (hr : 0 < r) :
    deriv (fun cc ↦ 2 * k * (1 + r * cc) / (1 + r ^ 2 + 2 * r * cc)) cc = 2 * k * r * (r ^ 2 - 1) / (1 + r ^ 2 + 2 * r * cc) ^ 2 := by
  have hder : HasDerivAt (fun cc ↦ 2 * k * (1 + r * cc) / (1 + r ^ 2 + 2 * r * cc)) _ cc :=
    ((((hasDerivAt_id' _).const_mul r).const_add 1).const_mul (2 * k)).fun_div (((hasDerivAt_id' _).const_mul (2 * r)).const_add (1 + r ^ 2)) (by positivity)
  rw [hder.deriv]
  ring

end ImageLogSlopeAtTheEdge
